import Mathlib

/-!
# Ge segregation in a SiGe/Si superlattice

A SiGe/Si superlattice grows plane by plane. When a new plane covers the previous one, a fraction r of the Ge atoms in the covered plane trade places with Si atoms of the new plane; the covered plane is then frozen. The fraction r is the same for every plane. For a given plane, fs is the Ge fraction of the material deposited, and ys is the Ge fraction of the plane below while that plane was the surface, before it passed Ge on. A plane's final Ge fraction is 1 − r times its surface fraction.

In the periodic regime, with alloy sections of five planes and barriers of M planes deposited without Ge, the Ge contrast between the last alloy plane and the last barrier plane depends on M through the factor (1 − z)/(1 − r⁵z). Here z stands for r^M and is treated as a continuous variable.
-/

open Real

namespace GeSegregationInASigeSi

/-- The final Ge fraction of a plane with surface fraction fs + r·ys equals 1 − r times the deposited Ge fraction plus r times the final Ge fraction of the plane below. -/
theorem final_ge_fraction_eq_deposited_add_below (r fs ys : ℝ) (hr : 0 < r) (hfs : 0 < fs) (hys : 0 < ys) :
    (1 - r) * (fs + r * ys) = (1 - r) * fs + r * ((1 - r) * ys) := by
  ring

/-- For five-plane alloy sections, the derivative of the barrier-dependent contrast factor (1 − z)/(1 − r⁵z) with respect to z is −(1 − r⁵)/(1 − r⁵z)², wherever 1 − r⁵z is nonzero. -/
theorem deriv_barrier_factor_of_five_plane_alloy (r z : ℝ) (hr : 0 < r) (hz : 0 < z) (hne : 1 - r ^ 5 * z ≠ 0)
    (hne1 : (1 - r ^ 5 * z) ^ 2 ≠ 0) :
    deriv (fun z ↦ (1 - z) / (1 - r ^ 5 * z)) z = (-(1 - r ^ 5)) / (1 - r ^ 5 * z) ^ 2 := by
  have hder : HasDerivAt (fun z ↦ (1 - z) / (1 - r ^ 5 * z)) _ z :=
    ((hasDerivAt_id' _).const_sub 1).fun_div (((hasDerivAt_id' _).const_mul (r ^ 5)).const_sub 1) hne
  rw [hder.deriv]
  ring

end GeSegregationInASigeSi
